import Mathlib

/-!
# Flattening the central bow of a wafer by uniform pressure

A thin circular wafer of radius R rests on its rim, which is free to tilt and to slide radially. It is modelled as a linear plate, isotropic in its plane, with bending stiffness D and Poisson ratio nu > 0. Unloaded, its mid-surface stands at the height b(1 − s²) above the rim plane, where s = r/R is the distance from the centre divided by the radius, and b is the central bow. A uniform net downward pressure p causes the downward deflection A1(1 − s²) + A2(1 − s⁴). The coefficients A1 and A2 are lengths, with the values given in the hypotheses, and q = pR⁴/D is also a length. The number k labels the trial deflection 1 − s²ᵏ, for k = 1, 2, 3, …, in the potential energy (bending energy minus work of the load).
-/

open Real

namespace FlatteningTheCentralBowOfA

/-- The coefficients A1 and A2 satisfy the equation that, for each positive integer k, expresses that the potential energy is stationary against adding a small multiple of the trial deflection 1 − s²ᵏ. -/
theorem deflection_coefficients_satisfy_stationarity (nu q k A2 A1 : ℝ) (hnu : 0 < nu) (hq : 0 < q) (hk : 0 < k) (eA2 : A2 = (-q) / 64)
    (eA1 : A1 = (-2) * (3 + nu) / (1 + nu) * A2) :
    4 * (1 + nu) * A1 + (32 * k / (k + 1) - 8 * (1 - nu)) * A2 = q / (2 * (k + 1)) := by
  subst eA1 eA2
  field_simp
  ring

/-- The deflection at the centre of the wafer, A1 + A2, equals (5 + ν)pR⁴ / (64(1 + ν)D). -/
theorem central_deflection_eq (nu q A2 A1 : ℝ) (hnu : 0 < nu) (hq : 0 < q) (eA2 : A2 = (-q) / 64)
    (eA1 : A1 = (-2) * (3 + nu) / (1 + nu) * A2) :
    A1 + A2 = (5 + nu) * q / (64 * (1 + nu)) := by
  subst eA1 eA2
  field_simp
  ring

/-- When the central deflection A1 + A2 equals the bow b, the height that remains at the relative radius s, divided by b, is (1 + ν)/(5 + ν) · s²(1 − s²). -/
theorem remaining_height_when_central_bow_cancelled (nu s q A2 A1 : ℝ) (hnu : 0 < nu) (hs : 0 < s) (hq : 0 < q) (hne : A1 + A2 ≠ 0)
    (eA2 : A2 = (-q) / 64) (eA1 : A1 = (-2) * (3 + nu) / (1 + nu) * A2) :
    1 - s ^ 2 - (A1 * (1 - s ^ 2) + A2 * (1 - s ^ 4)) / (A1 + A2) = (1 + nu) / (5 + nu) * s ^ 2 * (1 - s ^ 2) := by
  subst eA1 eA2
  grind

end FlatteningTheCentralBowOfA
